import Mathlib

/-!
# Sums behind the three-point Richardson weights for basis-set extrapolation

MP2 correlation energies are given in three basis sets with distinct positive cardinal numbers x, y and z. They are assumed to obey E(X) = E_∞ + A₀X⁻³ + A₁X⁻⁴, where X is the cardinal number, E_∞ is the basis-set limit, and the amplitudes A₀ and A₁ do not depend on X. The limit is obtained as a weighted sum of the three energies.

The symbols dx = (x − y)(x − z), dy = (y − x)(y − z) and dz = (z − x)(z − y) denote products of differences of the cardinal numbers. The symbol h2 = x² + y² + z² + xy + xz + yz is their complete symmetric polynomial of degree 2. The extrapolation weights are x⁴/(h2·dx), y⁴/(h2·dy) and z⁴/(h2·dz). The theorems are algebraic identities for the sums that arise when these weights, without the common factor 1/h2, are applied to X⁻⁴, X⁻³, 1 and X⁻⁵.
-/

open Real

namespace SumsBehindTheThreePointRichardson

/-- For three distinct positive cardinal numbers, the reciprocals of the difference products dx, dy and dz add up to zero. This is the sum that multiplies A₁/h2 in the extrapolated energy. -/
theorem sum_inv_difference_products_eq_zero (x y z dx dy dz : ℝ) (hx : 0 < x) (hy : 0 < y) (hz : 0 < z) (hne : dx ≠ 0)
    (hne1 : dy ≠ 0) (hne2 : dz ≠ 0) (edx : dx = (x - y) * (x - z))
    (edy : dy = (y - x) * (y - z)) (edz : dz = (z - x) * (z - y)) :
    1 / dx + 1 / dy + 1 / dz = 0 := by
  subst edz edy edx
  grind

/-- For three distinct positive cardinal numbers, the quotients of each number by its difference product add up to zero. This is the sum that multiplies A₀/h2 in the extrapolated energy. -/
theorem sum_cardinal_div_difference_product_eq_zero (x y z dx dy dz : ℝ) (hx : 0 < x) (hy : 0 < y) (hz : 0 < z) (hne : dx ≠ 0)
    (hne1 : dy ≠ 0) (hne2 : dz ≠ 0) (edx : dx = (x - y) * (x - z))
    (edy : dy = (y - x) * (y - z)) (edz : dz = (z - x) * (z - y)) :
    x / dx + y / dy + z / dz = 0 := by
  subst edz edy edx
  grind

/-- For three distinct positive cardinal numbers, the unnormalised weights x⁴/dx, y⁴/dy and z⁴/dz add up to the complete symmetric polynomial h2. -/
theorem sum_fourth_power_div_difference_product_eq_h2 (x y z dx dy dz h2 : ℝ) (hx : 0 < x) (hy : 0 < y) (hz : 0 < z) (hne : dx ≠ 0)
    (hne1 : dy ≠ 0) (hne2 : dz ≠ 0) (edx : dx = (x - y) * (x - z))
    (edy : dy = (y - x) * (y - z)) (edz : dz = (z - x) * (z - y))
    (eh2 : h2 = x ^ 2 + y ^ 2 + z ^ 2 + x * y + x * z + y * z) :
    x ^ 4 / dx + y ^ 4 / dy + z ^ 4 / dz = h2 := by
  subst eh2 edz edy edx
  grind

/-- For three distinct positive cardinal numbers, the sum 1/(x·dx) + 1/(y·dy) + 1/(z·dz), which is the unnormalised weights applied to the further power X⁻⁵, equals 1/(xyz). -/
theorem sum_inv_cardinal_times_difference_product_eq_inv_product (x y z dx dy dz : ℝ) (hx : 0 < x) (hy : 0 < y) (hz : 0 < z) (hne : x * dx ≠ 0)
    (hne1 : y * dy ≠ 0) (hne2 : z * dz ≠ 0) (edx : dx = (x - y) * (x - z))
    (edy : dy = (y - x) * (y - z)) (edz : dz = (z - x) * (z - y)) :
    1 / (x * dx) + 1 / (y * dy) + 1 / (z * dz) = 1 / (x * y * z) := by
  subst edz edy edx
  grind

end SumsBehindTheThreePointRichardson
